import Mathlib

/-!
# Stefan–Maxwell diffusion: the gradient of an inert carrier gas with zero net flux

Reactant A diffuses through inert carrier C across a gas film to a surface, depositing solid and releasing ns molecules of gas B per molecule consumed. The gas is ideal, steady, isothermal and isobaric, without gas-phase reactions, and obeys the Stefan–Maxwell equations c dxᵢ/dz = Σⱼ (xᵢNⱼ − xⱼNᵢ)/Dᵢⱼ with constant coefficients.

z is the distance from the surface, Ls the film thickness and cs the total molar concentration c. dAB, dCA, dCB are the binary diffusion coefficients Dᵢⱼ. yA, yB, yC are the mole fractions xᵢ, and gradA, gradB, gradC their derivatives with respect to z, as given by these equations. Js is the moles of A consumed per area and time. The molar fluxes Nᵢ, positive away from the surface, are fA = −Js, fB = ns·Js, fC = 0. PhiS is (Js·Ls/cs)(ns/dCB − 1/dCA).
-/

open Real

namespace StefanMaxwellDiffusionTheGradientOf

/-- With the mean velocities uA = fA/(cs·yA) and uB = fB/(cs·yB), the friction term cs·yA·yB·(uB − uA)/dAB between A and B equals (yA·fB − yB·fA)/dAB. -/
theorem friction_term_in_molar_fluxes (yA yB Js ns dAB cs fA fB : ℝ) (hyA : 0 < yA) (hyB : 0 < yB) (hJs : 0 < Js)
    (hns : 0 < ns) (hdAB : 0 < dAB) (hcs : 0 < cs) (efA : fA = -Js) (efB : fB = ns * Js) :
    cs * yA * yB * (fB / (cs * yB) - fA / (cs * yA)) / dAB = (yA * fB - yB * fA) / dAB := by
  subst efB efA
  field_simp

/-- In a binary mixture where A has flux +Js and B has flux −Js, the Stefan–Maxwell expression for cs times the gradient of A reduces to −Js/dAB, as in Fick's law. -/
theorem binary_equimolar_term_has_fick_form (yA Js dAB : ℝ) (hyA : 0 < yA) (hJs : 0 < Js) (hdAB : 0 < dAB) :
    (yA * (-Js) - (1 - yA) * Js) / dAB = (-Js) / dAB := by
  ring

/-- With the fluxes set by the surface reaction, the Stefan–Maxwell equation for the carrier becomes cs·gradC = yC·Js·(ns/dCB − 1/dCA), which contains neither yA nor yB. -/
theorem carrier_gradient_equation (yA yB yC Js ns dCA dCB cs fA fB fC gradC : ℝ) (hyA : 0 < yA) (hyB : 0 < yB)
    (hyC : 0 < yC) (hJs : 0 < Js) (hns : 0 < ns) (hdCA : 0 < dCA) (hdCB : 0 < dCB)
    (hcs : 0 < cs) (efA : fA = -Js) (efB : fB = ns * Js) (efC : fC = 0)
    (egradC : gradC = ((yC * fA - yA * fC) / dCA + (yC * fB - yB * fC) / dCB) / cs) :
    cs * gradC = yC * Js * (ns / dCB - 1 / dCA) := by
  subst egradC efC efB efA
  field_simp
  ring

/-- The profile yC·exp(−PhiS·(1 − z/Ls)) has z-derivative gradC·exp(−PhiS·(1 − z/Ls)). Here yC and gradC are the carrier mole fraction and its Stefan–Maxwell gradient at the outer edge of the film, z = Ls. -/
theorem derivative_of_exponential_carrier_profile (yA yB yC Js ns dCA dCB cs z Ls PhiS fA fB fC gradC : ℝ) (hyA : 0 < yA) (hyB : 0 < yB)
    (hyC : 0 < yC) (hJs : 0 < Js) (hns : 0 < ns) (hdCA : 0 < dCA) (hdCB : 0 < dCB)
    (hcs : 0 < cs) (hz : 0 < z) (hLs : 0 < Ls)
    (ePhiS : PhiS = Js * Ls / cs * (ns / dCB - 1 / dCA)) (efA : fA = -Js)
    (efB : fB = ns * Js) (efC : fC = 0)
    (egradC : gradC = ((yC * fA - yA * fC) / dCA + (yC * fB - yB * fC) / dCB) / cs) :
    deriv (fun z ↦ yC * exp ((-(Js * Ls / cs * (ns / dCB - 1 / dCA))) * (1 - z / Ls))) z = gradC * exp ((-PhiS) * (1 - z / Ls)) := by
  subst egradC efC efB efA ePhiS
  have hder : HasDerivAt (fun z ↦ yC * exp ((-(Js * Ls / cs * (ns / dCB - 1 / dCA))) * (1 - z / Ls))) _ z :=
    ((((hasDerivAt_id' _).div_const Ls).const_sub 1).const_mul (-(Js * Ls / cs * (ns / dCB - 1 / dCA)))).exp.const_mul yC
  rw [hder.deriv]
  field_simp
  ring

/-- When dCB/dCA molecules of B are released per molecule of A, the Stefan–Maxwell gradient of the carrier is zero, stated as 1 + gradient = 1. -/
theorem carrier_gradient_vanishes_at_diffusivity_ratio (yA yB yC Js dCA dCB cs : ℝ) (hyA : 0 < yA) (hyB : 0 < yB) (hyC : 0 < yC) (hJs : 0 < Js)
    (hdCA : 0 < dCA) (hdCB : 0 < dCB) (hcs : 0 < cs) :
    1 + ((yC * (-Js) - yA * 0) / dCA + (yC * (dCB / dCA * Js) - yB * 0) / dCB) / cs = 1 := by
  field_simp
  ring

/-- When one molecule of B is released per molecule of A, the carrier gradient times Ls/yC equals (Js·Ls/cs)(1/dCB − 1/dCA). -/
theorem carrier_relative_gradient_at_zero_total_flux (yA yB yC Js dCA dCB cs Ls : ℝ) (hyA : 0 < yA) (hyB : 0 < yB) (hyC : 0 < yC)
    (hJs : 0 < Js) (hdCA : 0 < dCA) (hdCB : 0 < dCB) (hcs : 0 < cs) (hLs : 0 < Ls) :
    ((yC * (-Js) - yA * 0) / dCA + (yC * (1 * Js) - yB * 0) / dCB) / cs * Ls / yC = Js * Ls / cs * (1 / dCB - 1 / dCA) := by
  field_simp
  ring

/-- When the carrier has the same diffusion coefficient dCA with both A and B, its gradient times Ls/yC equals (Js·Ls/cs)(ns − 1)/dCA. -/
theorem carrier_relative_gradient_for_equal_diffusivities (yA yB yC Js ns dCA cs Ls : ℝ) (hyA : 0 < yA) (hyB : 0 < yB) (hyC : 0 < yC)
    (hJs : 0 < Js) (hns : 0 < ns) (hdCA : 0 < dCA) (hcs : 0 < cs) (hLs : 0 < Ls) :
    ((yC * (-Js) - yA * 0) / dCA + (yC * (ns * Js) - yB * 0) / dCA) / cs * Ls / yC = Js * Ls / cs * (ns - 1) / dCA := by
  field_simp
  ring

/-- For a nonzero carrier gradient and ns ≠ dCB/dCA, the carrier's effective Fick coefficient, yC times the total molar flux divided by cs·gradC, equals dCB·(ns − 1)/(ns − dCB/dCA). -/
theorem effective_fick_coefficient_of_carrier (yA yB yC Js ns dCA dCB cs fA fB fC gradC : ℝ) (hyA : 0 < yA) (hyB : 0 < yB)
    (hyC : 0 < yC) (hJs : 0 < Js) (hns : 0 < ns) (hdCA : 0 < dCA) (hdCB : 0 < dCB)
    (hcs : 0 < cs) (hne : cs * gradC ≠ 0) (hne1 : ns - dCB / dCA ≠ 0) (efA : fA = -Js)
    (efB : fB = ns * Js) (efC : fC = 0)
    (egradC : gradC = ((yC * fA - yA * fC) / dCA + (yC * fB - yB * fC) / dCB) / cs) :
    yC * (fA + fB + fC) / (cs * gradC) = dCB * (ns - 1) / (ns - dCB / dCA) := by
  subst egradC efC efB efA
  grind

/-- With the fluxes set by the surface reaction, the Stefan–Maxwell equation for the reactant becomes cs·gradA = Js·((ns·yA + yB)/dAB + yC/dCA). -/
theorem reactant_gradient_equation (yA yB yC Js ns dCA dAB cs fA fB fC gradA : ℝ) (hyA : 0 < yA) (hyB : 0 < yB)
    (hyC : 0 < yC) (hJs : 0 < Js) (hns : 0 < ns) (hdCA : 0 < dCA) (hdAB : 0 < dAB)
    (hcs : 0 < cs) (efA : fA = -Js) (efB : fB = ns * Js) (efC : fC = 0)
    (egradA : gradA = ((yA * fB - yB * fA) / dAB + (yA * fC - yC * fA) / dCA) / cs) :
    cs * gradA = Js * ((ns * yA + yB) / dAB + yC / dCA) := by
  subst egradA efC efB efA
  field_simp
  ring

/-- With the fluxes set by the surface reaction, the Stefan–Maxwell equation for the product becomes cs·gradB = −Js·((ns·yA + yB)/dAB + ns·yC/dCB). -/
theorem product_gradient_equation (yA yB yC Js ns dCB dAB cs fA fB fC gradB : ℝ) (hyA : 0 < yA) (hyB : 0 < yB)
    (hyC : 0 < yC) (hJs : 0 < Js) (hns : 0 < ns) (hdCB : 0 < dCB) (hdAB : 0 < dAB)
    (hcs : 0 < cs) (efA : fA = -Js) (efB : fB = ns * Js) (efC : fC = 0)
    (egradB : gradB = ((yB * fA - yA * fB) / dAB + (yB * fC - yC * fB) / dCB) / cs) :
    cs * gradB = (-Js) * ((ns * yA + yB) / dAB + ns * yC / dCB) := by
  subst egradB efC efB efA
  field_simp
  ring

/-- The Stefan–Maxwell mole fraction gradients of the reactant and the product add up to the negative of the carrier's gradient. -/
theorem reactant_and_product_gradients_sum_to_minus_carrier_gradient (yA yB yC Js ns dCA dCB dAB cs fA fB fC gradA gradB gradC : ℝ) (hyA : 0 < yA)
    (hyB : 0 < yB) (hyC : 0 < yC) (hJs : 0 < Js) (hns : 0 < ns) (hdCA : 0 < dCA)
    (hdCB : 0 < dCB) (hdAB : 0 < dAB) (hcs : 0 < cs) (efA : fA = -Js) (efB : fB = ns * Js)
    (efC : fC = 0)
    (egradA : gradA = ((yA * fB - yB * fA) / dAB + (yA * fC - yC * fA) / dCA) / cs)
    (egradB : gradB = ((yB * fA - yA * fB) / dAB + (yB * fC - yC * fB) / dCB) / cs)
    (egradC : gradC = ((yC * fA - yA * fC) / dCA + (yC * fB - yB * fC) / dCB) / cs) :
    gradA + gradB = -gradC := by
  subst egradC egradB egradA efC efB efA
  ring

end StefanMaxwellDiffusionTheGradientOf
